import Mathlib

/-!
# Restricted MP2 on a stretched bond: the Li₂ valence model

Stretched Li₂ is modelled, in atomic units, as two valence electrons outside frozen +1 cores a distance Rr apart, with one s function per atom. U and V are the Coulomb repulsions of two electrons in the same function and in different functions; h0 is the diagonal one-electron element and eat the isolated atom's valence energy. Up to exponentially small terms, V = 1/Rr and h0 = eat − 1/Rr. The overlap, the off-diagonal one-electron element and the repulsion integrals containing the overlap density are neglected and appear as literal zeros. Restricted Hartree–Fock (RHF) doubly occupies the even orbital g; the odd orbital u lies Δ higher, and K is their exchange integral. The second-order Møller–Plesset (MP2) energy, E2one, is −K²/(2Δ); the full configuration interaction (CI) correlation energy is −κ, with κ = (U − V)/2. One variant restores an off-diagonal one-electron element −tau.
-/

open Real

namespace RestrictedMpOnAStretchedBond

/-- With the overlap terms set to zero, the gap Δ between the orbital energies of u and g equals the repulsion V between the sites; h0 and U cancel. -/
theorem orbital_gap_eq_intersite_repulsion (U V h0 : ℝ) (hU : 0 < U) (hV : 0 < V) (hne : 2 * (1 - 0 ^ 2) ≠ 0)
    (hne1 : 2 * (1 + 0) ^ 2 ≠ 0) :
    (h0 - 0) / (1 - 0) + 2 * ((U + V - 2 * 0) / (2 * (1 - 0 ^ 2))) - (U - V) / (2 * (1 - 0 ^ 2)) - (h0 + 0) / (1 + 0) - (U + V + 4 * 0 + 2 * 0) / (2 * (1 + 0) ^ 2) = V := by
  ring

/-- With the overlap terms set to zero, the MP2 energy −K²/(2Δ) equals −(U − V)²/(8V). -/
theorem mp2_energy_at_zero_overlap (U V h0 E2one : ℝ) (hU : 0 < U) (hV : 0 < V)
    (hne : 2 * ((h0 - 0) / (1 - 0) + 2 * ((U + V - 2 * 0) / (2 * (1 - 0 ^ 2))) - (U - V) / (2 * (1 - 0 ^ 2)) - (h0 + 0) / (1 + 0) - (U + V + 4 * 0 + 2 * 0) / (2 * (1 + 0) ^ 2)) ≠ 0)
    (hne1 : 2 * (1 - 0 ^ 2) ≠ 0) (hne2 : 2 * (1 + 0) ^ 2 ≠ 0)
    (eE2one : E2one = (-((U - V) / (2 * (1 - 0 ^ 2))) ^ 2) / (2 * ((h0 - 0) / (1 - 0) + 2 * ((U + V - 2 * 0) / (2 * (1 - 0 ^ 2))) - (U - V) / (2 * (1 - 0 ^ 2)) - (h0 + 0) / (1 + 0) - (U + V + 4 * 0 + 2 * 0) / (2 * (1 + 0) ^ 2)))) :
    E2one = (-(U - V) ^ 2) / (8 * V) := by
  subst eE2one
  ring

/-- With zero overlap terms and V = 1/Rr, the MP2 energy −K²/(2Δ) equals −U²·Rr/8 + U/4 − 1/(8·Rr), whose first term is linear in the bond length. -/
theorem mp2_energy_in_terms_of_bond_length (Rr U h0 : ℝ) (hRr : 0 < Rr) (hU : 0 < U)
    (hne : 2 * ((h0 - 0) / (1 - 0) + 2 * ((U + 1 / Rr - 2 * 0) / (2 * (1 - 0 ^ 2))) - (U - 1 / Rr) / (2 * (1 - 0 ^ 2)) - (h0 + 0) / (1 + 0) - (U + 1 / Rr + 4 * 0 + 2 * 0) / (2 * (1 + 0) ^ 2)) ≠ 0)
    (hne1 : 2 * (1 - 0 ^ 2) ≠ 0) (hne2 : 2 * (1 + 0) ^ 2 ≠ 0) :
    (-((U - 1 / Rr) / (2 * (1 - 0 ^ 2))) ^ 2) / (2 * ((h0 - 0) / (1 - 0) + 2 * ((U + 1 / Rr - 2 * 0) / (2 * (1 - 0 ^ 2))) - (U - 1 / Rr) / (2 * (1 - 0 ^ 2)) - (h0 + 0) / (1 + 0) - (U + 1 / Rr + 4 * 0 + 2 * 0) / (2 * (1 + 0) ^ 2))) = (-U ^ 2) * Rr / 8 + U / 4 - 1 / (8 * Rr) := by
  field_simp
  ring

/-- With zero overlap terms and V = 1/Rr, the first-order amplitude −K/(2Δ) of the doubly excited configuration u² equals −(U·Rr − 1)/4. -/
theorem first_order_amplitude_linear_in_bond_length (Rr U h0 : ℝ) (hRr : 0 < Rr) (hU : 0 < U)
    (hne : 2 * ((h0 - 0) / (1 - 0) + 2 * ((U + 1 / Rr - 2 * 0) / (2 * (1 - 0 ^ 2))) - (U - 1 / Rr) / (2 * (1 - 0 ^ 2)) - (h0 + 0) / (1 + 0) - (U + 1 / Rr + 4 * 0 + 2 * 0) / (2 * (1 + 0) ^ 2)) ≠ 0)
    (hne1 : 2 * (1 - 0 ^ 2) ≠ 0) (hne2 : 2 * (1 + 0) ^ 2 ≠ 0) :
    (-((U - 1 / Rr) / (2 * (1 - 0 ^ 2)))) / (2 * ((h0 - 0) / (1 - 0) + 2 * ((U + 1 / Rr - 2 * 0) / (2 * (1 - 0 ^ 2))) - (U - 1 / Rr) / (2 * (1 - 0 ^ 2)) - (h0 + 0) / (1 + 0) - (U + 1 / Rr + 4 * 0 + 2 * 0) / (2 * (1 + 0) ^ 2))) = (-(U * Rr - 1)) / 4 := by
  field_simp
  ring

/-- For V = 1/Rr, the expression V²/(V² + κ²) for the squared modulus of the branch points of the energy in the Møller–Plesset coupling strength equals 4/(4 + (U·Rr − 1)²). -/
theorem squared_branch_point_modulus_in_terms_of_bond_length (Rr U : ℝ) (hRr : 0 < Rr) (hU : 0 < U) (hne : (1 / Rr) ^ 2 + ((U - 1 / Rr) / 2) ^ 2 ≠ 0)
    (hne1 : 4 + (U * Rr - 1) ^ 2 ≠ 0) :
    (1 / Rr) ^ 2 / ((1 / Rr) ^ 2 + ((U - 1 / Rr) / 2) ^ 2) = 4 / (4 + (U * Rr - 1) ^ 2) := by
  field_simp
  ring

/-- In its large-distance form, the RHF energy including the core repulsion 1/Rr, measured from the energy 2·eat of the separated atoms, equals (U − 1/Rr)/2. -/
theorem rhf_excess_over_separated_atoms (Rr U eat : ℝ) (hRr : 0 < Rr) (hU : 0 < U) :
    2 * (eat - 1 / Rr) + (U + 1 / Rr) / 2 + 1 / Rr - 2 * eat = (U - 1 / Rr) / 2 := by
  ring

/-- In their large-distance forms, the RHF electronic energy, the full CI correlation energy −(U − 1/Rr)/2 and the core repulsion add up to the energy 2·eat of the separated atoms. -/
theorem full_ci_total_energy_eq_separated_atoms (Rr U eat : ℝ) (hRr : 0 < Rr) (hU : 0 < U) :
    2 * (eat - 1 / Rr) + (U + 1 / Rr) / 2 - (U - 1 / Rr) / 2 + 1 / Rr = 2 * eat := by
  ring

/-- With a one-electron coupling −tau between the sites, the MP2 expression −(U − V)²/(8(V + 2·tau)) reduces at V = 0 to −(U/4)²/tau. The zeros in this statement stand for V. -/
theorem mp2_energy_with_hopping_and_no_intersite_repulsion (U tau : ℝ) (hU : 0 < U) (htau : 0 < tau) (hne : 8 * (0 + 2 * tau) ≠ 0) :
    (-(U - 0) ^ 2) / (8 * (0 + 2 * tau)) = (-(U / 4) ^ 2) / tau := by
  ring

end RestrictedMpOnAStretchedBond
